import Mathlib

/-!
# Frequency denominators in the blackbody Stark shift of a bound level

An atom in a bound, nondegenerate level a sits in blackbody radiation at temperature T. To order e² in the electric dipole coupling, its energy shift is a sum over atomic states b of integrals over thermal photon frequencies. The theorems are algebraic identities for the fractions in these integrands, with w and x real, positive and unequal.

In the first two theorems, w is the transition angular frequency ω_ab = (E_a − E_b)/ħ, where E_a and E_b are the energies of the states, and x is the photon angular frequency ω. In the third, w is the reduced gap (E_b − E_a)/(k_BT) and x is the reduced photon frequency ħω/(k_BT). There w²/(w² − x²) is the factor by which the contribution of state b to the polarisability at the photon frequency differs from its static value.
-/

open Real

namespace FrequencyDenominatorsInTheBlackbodyStark

/-- The stimulated emission fraction 1/(w − x) and the absorption fraction 1/(w + x) add up to 2w/(w² − x²). -/
theorem emission_and_absorption_fractions_combine (x w : ℝ) (hx : 0 < x) (hw : 0 < w) (hne : w - x ≠ 0) (hne1 : w ^ 2 - x ^ 2 ≠ 0) :
    1 / (w - x) + 1 / (w + x) = 2 * w / (w ^ 2 - x ^ 2) := by
  field_simp
  ring

/-- The self-energy fraction w³/(w² − x²) equals the transition frequency w, which is independent of the photon frequency, plus the remainder wx²/(w² − x²). -/
theorem self_energy_fraction_splits_off_transition_frequency (x w : ℝ) (hx : 0 < x) (hw : 0 < w) (hne : w ^ 2 - x ^ 2 ≠ 0) :
    w ^ 3 / (w ^ 2 - x ^ 2) = w + w * x ^ 2 / (w ^ 2 - x ^ 2) := by
  field_simp
  ring

/-- The polarisability factor w²/(w² − x²) equals its static value 1, plus the correction x²/w², plus the exact remainder x⁴/[w²(w² − x²)]. -/
theorem polarisability_factor_expansion_with_exact_remainder (x w : ℝ) (hx : 0 < x) (hw : 0 < w) (hne : w ^ 2 - x ^ 2 ≠ 0)
    (hne1 : w ^ 2 * (w ^ 2 - x ^ 2) ≠ 0) :
    w ^ 2 / (w ^ 2 - x ^ 2) = 1 + x ^ 2 / w ^ 2 + x ^ 4 / (w ^ 2 * (w ^ 2 - x ^ 2)) := by
  field_simp
  ring

end FrequencyDenominatorsInTheBlackbodyStark
